import Mathlib

/-!
# Doping exponent of the avalanche voltage of an abrupt junction

An abrupt p⁺–n junction has a uniformly doped n side of donor density N, thicker than the depletion layer. In the depletion approximation the field falls linearly from its peak. Electrons and holes share the ionisation coefficient α(E) = a·exp(−bf/E), with a and bf independent of N, and breakdown occurs when the integral of α over the depletion layer equals 1.

Ep is the peak field at breakdown, bf the field parameter in the exponent of α, and w = bf/Ep. For large w, the breakdown condition makes N proportional to Ep²/bf · exp(−bf/Ep). The avalanche voltage BV, built-in potential included, is proportional to Ep²/N. Its local doping exponent d ln BV/d ln N is then 2/(w + 2) − 1; holding the prefactor Ep²/bf constant would give 2/w − 1 instead.
-/

open Real

namespace DopingExponentOfTheAvalancheVoltage

/-- The logarithmic derivative of Ep²/bf · exp(−bf/Ep) with respect to ln Ep is bf/Ep + 2. -/
theorem log_derivative_of_large_w_doping_expression (Ep bf : ℝ) (hEp : 0 < Ep) (hbf : 0 < bf) :
    Ep * deriv (fun Ep ↦ log (Ep ^ 2 / bf * exp ((-bf) / Ep))) Ep = bf / Ep + 2 := by
  have hder : HasDerivAt (fun Ep ↦ log (Ep ^ 2 / bf * exp ((-bf) / Ep))) _ Ep :=
    ((((hasDerivAt_id' _).fun_pow 2).div_const bf).fun_mul ((hasDerivAt_const _ (-bf)).fun_div (hasDerivAt_id' _) (by positivity)).exp).log (by positivity)
  rw [hder.deriv]
  field_simp
  ring

/-- The voltage exponent obtained with a constant prefactor, 2/w − 1, exceeds the one obtained with the field-dependent prefactor, 2/(w + 2) − 1, by 4/(w(w + 2)). -/
theorem voltage_exponent_shift_from_constant_prefactor (w : ℝ) (hw : 0 < w) :
    2 / w - 1 - (2 / (w + 2) - 1) = 4 / (w * (w + 2)) := by
  field_simp
  ring

end DopingExponentOfTheAvalancheVoltage
